import Mathlib

/-!
# Photon number and quadrature variance of a parametrically driven lossy mode

A bosonic mode a is driven parametrically on resonance, with H/ħ = (iε/2)(a†² − a²) in the rotating frame. It loses energy at rate kap into a Markovian bath of zero occupation. The dimensionless drive strength is r = 2ε/kap, with threshold at r = 1, and t is time.

The amplified quadrature x and the squeezed quadrature p obey linear Langevin equations with damping rates kap·(1 − r)/2 and kap·(1 + r)/2, respectively, and white noise of strength kap. Their symmetrised variances Vx and Vp are in units of the vacuum variance, and the mean photon number is n = (Vx + Vp)/4 − 1/2. Below threshold, the steady-state variances are Vx = 1/(1 − r) and Vp = 1/(1 + r). Starting from vacuum, Vx(t) = (1 − r·exp(−kap·(1 − r)·t))/(1 − r). The theorems take these expressions as given.
-/

open Real

namespace PhotonNumberAndQuadratureVarianceOf

/-- For r > 0 and r ≠ 1, inserting Vx = 1/(1 − r) and Vp = 1/(1 + r), the steady-state variances below threshold, into the photon number (Vx + Vp)/4 − 1/2 gives r²/(2(1 − r²)). -/
theorem steady_state_photon_number_from_variances (r : ℝ) (hr : 0 < r) (hne : 1 - r ≠ 0) (hne1 : 2 * (1 - r ^ 2) ≠ 0) :
    (1 / (1 - r) + 1 / (1 + r)) / 4 - 1 / 2 = r ^ 2 / (2 * (1 - r ^ 2)) := by
  grind

/-- For positive kap, t and r with r ≠ 1, the amplified-quadrature variance Vx(t) = (1 − r·exp(−kap·(1 − r)·t))/(1 − r) satisfies dVx/dt = kap − kap·(1 − r)·Vx. -/
theorem amplified_variance_satisfies_rate_equation (kap t r : ℝ) (hkap : 0 < kap) (ht : 0 < t) (hr : 0 < r) (hne : 1 - r ≠ 0) :
    deriv (fun t ↦ (1 - r * exp ((-kap) * (1 - r) * t)) / (1 - r)) t = kap - kap * (1 - r) * (1 - r * exp ((-kap) * (1 - r) * t)) / (1 - r) := by
  have hder : HasDerivAt (fun t ↦ (1 - r * exp ((-kap) * (1 - r) * t)) / (1 - r)) _ t :=
    ((((hasDerivAt_id' _).const_mul ((-kap) * (1 - r))).exp.const_mul r).const_sub 1).div_const (1 - r)
  rw [hder.deriv]
  field_simp
  ring

end PhotonNumberAndQuadratureVarianceOf
